import Mathlib

/-!
# Trap-limited mobility of an inversion layer in a four-state model

Electrons of isotropic effective mass ms move in a plane of zero thickness at a semiconductor interface, in gv equivalent valleys. Singly charged traps in this plane, at uncorrelated positions with areal density nt, are the sole scatterers. They scatter weakly and elastically and preserve spin and valley. In the model, electrons turn only by right angles, with half the final states for each direction, left or right.

en is the kinetic energy, hb the reduced Planck constant, ch the elementary charge, ep the mean of the permittivities on the two sides, and vv the magnitude of the two-dimensional Fourier transform of one trap's potential energy, taken at the wavenumber transfer of a right-angle turn. dsym is the density of states per area and energy, with both spins and all valleys, and qsym the screening wavenumber. The mobility is for zero temperature and strong screening, with the wavenumber transfer neglected beside qsym.
-/

open Real

namespace TrapLimitedMobilityOfAnInversion

/-- The number of states per area, spin and valley up to the energy en has the derivative ms/(2π hb²) with respect to en. -/
theorem density_of_states_per_spin_and_valley (hb ms en : ℝ) (hhb : 0 < hb) (hms : 0 < ms) (hen : 0 < en) :
    deriv (fun en ↦ π * (2 * ms * en / hb ^ 2) / (2 * π) ^ 2) en = ms / (2 * π * hb ^ 2) := by
  have hder : HasDerivAt (fun en ↦ π * (2 * ms * en / hb ^ 2) / (2 * π) ^ 2) _ en :=
    ((((hasDerivAt_id' _).const_mul (2 * ms)).div_const (hb ^ 2)).const_mul π).div_const ((2 * π) ^ 2)
  rw [hder.deriv]
  field_simp

/-- The number of states per area up to the energy en, counted over two spins and gv valleys, has the derivative gv ms/(π hb²) with respect to en. -/
theorem total_density_of_states (hb ms en gv : ℝ) (hhb : 0 < hb) (hms : 0 < ms) (hen : 0 < en) (hgv : 0 < gv) :
    deriv (fun en ↦ 2 * gv * π * (2 * ms * en / hb ^ 2) / (2 * π) ^ 2) en = gv * ms / (π * hb ^ 2) := by
  have hder : HasDerivAt (fun en ↦ 2 * gv * π * (2 * ms * en / hb ^ 2) / (2 * π) ^ 2) _ en :=
    ((((hasDerivAt_id' _).const_mul (2 * ms)).div_const (hb ^ 2)).const_mul (2 * gv * π)).div_const ((2 * π) ^ 2)
  rw [hder.deriv]
  field_simp

/-- The golden-rule rate for a right-angle turn in one direction, with half the density of states per spin and valley, equals nt ms vv²/(2 hb³). -/
theorem golden_rule_rate_of_one_right_angle_turn (hb ms nt vv : ℝ) (hhb : 0 < hb) (hms : 0 < ms) (hnt : 0 < nt) (hvv : 0 < vv) :
    2 * π / hb * nt * vv ^ 2 * (1 / 2) * ms / (2 * π * hb ^ 2) = nt * ms * vv ^ 2 / (2 * hb ^ 3) := by
  field_simp

/-- The mobility ch hb³/(nt ms² vv²), with vv at its strong-screening value ch²/(2 ep qsym), equals gv² ch/(π² hb nt). -/
theorem mobility_for_strongly_screened_traps (ch hb ms ep nt gv dsym qsym : ℝ) (hch : 0 < ch) (hhb : 0 < hb) (hms : 0 < ms)
    (hep : 0 < ep) (hnt : 0 < nt) (hgv : 0 < gv) (edsym : dsym = gv * ms / (π * hb ^ 2))
    (eqsym : qsym = ch ^ 2 * dsym / (2 * ep)) :
    ch * hb ^ 3 / (nt * ms ^ 2 * (ch ^ 2 / (2 * ep * qsym)) ^ 2) = gv ^ 2 * ch / (π ^ 2 * hb * nt) := by
  subst eqsym edsym
  field_simp

end TrapLimitedMobilityOfAnInversion
